import Mathlib

/-!
# Entropy and volume per atom of the ideal gas from its bulk chemical potential

A classical monatomic ideal gas, with atoms of mass m and no internal degeneracy, has the bulk chemical potential μ_b = kT ln(PΛ³/kT) at temperature T and pressure P, where Λ = h/√(2πmkT) is the thermal wavelength. This expression is taken as given, as is the Gibbs–Duhem equation dμ_b = −s dT + v dP, which identifies −∂μ_b/∂T with the entropy per atom s and ∂μ_b/∂P with the volume per atom v.

In the theorems, t is the temperature and pr is the pressure, both positive, in units where k = 1 and h²/(2πm) = 1. Then Λ = 1/√t, the ratio pr/(√t)⁵ equals PΛ³/kT, and t · log(pr/(√t)⁵) is μ_b, with log the natural logarithm. The theorems compute its two partial derivatives.
-/

open Real

namespace EntropyAndVolumePerAtomOf

/-- At fixed pressure, minus the temperature derivative of the ideal gas's bulk chemical potential is 5/2 − log(pr/(√t)⁵). This is the entropy per atom, s/k = 5/2 − ln(PΛ³/kT). -/
theorem neg_deriv_chemical_potential_temperature (t pr : ℝ) (ht : 0 < t) (hpr : 0 < pr) :
    -deriv (fun t ↦ t * log (pr / (√t) ^ 5)) t = 5 / 2 - log (pr / (√t) ^ 5) := by
  have hder : HasDerivAt (fun t ↦ t * log (pr / (√t) ^ 5)) _ t :=
    (hasDerivAt_id' _).fun_mul (((hasDerivAt_const _ pr).fun_div (((hasDerivAt_id' _).sqrt (by positivity)).fun_pow 5) (by positivity)).log (by positivity))
  rw [hder.deriv]
  grind

/-- At fixed temperature, the pressure derivative of the ideal gas's bulk chemical potential is t/pr. This is the volume per atom, v = kT/P. -/
theorem deriv_chemical_potential_pressure (t pr : ℝ) (ht : 0 < t) (hpr : 0 < pr) :
    deriv (fun pr ↦ t * log (pr / (√t) ^ 5)) pr = t / pr := by
  have hder : HasDerivAt (fun pr ↦ t * log (pr / (√t) ^ 5)) _ pr :=
    (((hasDerivAt_id' _).div_const ((√t) ^ 5)).log (by positivity)).const_mul t
  rw [hder.deriv]
  field_simp

end EntropyAndVolumePerAtomOf
